import Mathlib

/-!
# The logarithm in the Welton self-energy: scaling with nuclear charge and with screening

In the Welton picture, an electron's self-energy is the mean change of its potential energy when the vacuum field displaces it. The electron is taken to respond as a free, nonrelativistic particle to modes with energies between xᵖmc² and mc². Here m is the electron mass, p is 1 or 2, and x = Zα, with Z the nuclear charge number and α the fine-structure constant; physically 0 < x < 1. The mean square displacement is then proportional to L = p log(1/x), where log is the natural logarithm. For a hydrogenic ns Schrödinger orbital around a point nucleus, the first-order shift is ΔE = [4αmc²p/(3πn³)] x⁴ log(1/x). Replacing Z by an effective charge Z − σ turns x into x(1 − y), where y = σ/Z is the screened fraction of the nuclear charge.
-/

open Real

namespace TheLogarithmInTheWeltonSelf

/-- For x > 0 with log(1/x) ≠ 0, the charge-dependent factor f(x) = x⁴ log(1/x) of the hydrogenic shift has the local scaling exponent x f′(x)/f(x) = 4 − 1/log(1/x). -/
theorem hydrogenic_shift_scaling_exponent (x : ℝ) (hx : 0 < x) (hne : x ^ 4 * log (1 / x) ≠ 0) (hne1 : log (1 / x) ≠ 0) :
    x * deriv (fun x ↦ x ^ 4 * log (1 / x)) x / (x ^ 4 * log (1 / x)) = 4 - 1 / log (1 / x) := by
  have hder : HasDerivAt (fun x ↦ x ^ 4 * log (1 / x)) _ x :=
    ((hasDerivAt_id' _).fun_pow 4).fun_mul (((hasDerivAt_const _ 1).fun_div (hasDerivAt_id' _) (by positivity)).log (by positivity))
  rw [hder.deriv]
  field_simp
  ring

/-- For x > 0 with log(1/x) ≠ 0, the ratio log(1/(x(1 − y)))/log(1/x) of the cut-off logarithm with the effective charge to that with the full charge has derivative 1/log(1/x) with respect to the screened fraction y at y = 0. -/
theorem cutoff_logarithm_ratio_slope_at_zero_screening (x : ℝ) (hx : 0 < x) (hne : log (1 / x) ≠ 0) (hne1 : x * (1 - 0) ≠ 0) :
    deriv (fun y ↦ log (1 / (x * (1 - y))) / log (1 / x)) 0 = 1 / log (1 / x) := by
  have hder : HasDerivAt (fun y ↦ log (1 / (x * (1 - y))) / log (1 / x)) _ 0 :=
    (((hasDerivAt_const _ 1).fun_div (((hasDerivAt_id' _).const_sub 1).const_mul x) (by positivity)).log (by positivity)).div_const (log (1 / x))
  rw [hder.deriv]
  field_simp
  ring

end TheLogarithmInTheWeltonSelf
